import Mathlib

/-!
# Piezoresistance in the (111) plane of a cubic crystal

A gauge lies in a (111) wafer of a cubic crystal (point group m3̄m). Its relative resistivity change is linear in the stress, with cube-axis coefficients p11 = π₁₁₁₁, p12 = π₁₁₂₂, p44 = 2π₂₃₂₃ and anisotropy pA = p11 − p12 − p44.

The unit vector (l1, l2, l3), in cube-axis components, points along the current, at the angle phi from the direction (1, −1, 0) towards (1, 1, −2). Its derivative with respect to phi, (t1, t2, t3), is the in-plane transverse unit vector.

The coefficients pLs, pTs and pNs give the relative resistivity change along the current per unit normal stress along the current, across it in the plane, and along the wafer normal, respectively. Their (111) values are taken as hypotheses: pLs = (p11 + p12 + p44)/2, pTs = (p11 + 5·p12 − p44)/6, pNs = (p11 + 2·p12 − p44)/3.
-/

open Real

namespace PiezoresistanceInThePlaneOfA

/-- For every angle phi of the current in the (111) plane, 1 + Σ lᵢ³tᵢ = 1; that is, the direction sum Σ lᵢ³tᵢ vanishes. -/
theorem direction_sum_l_cubed_t_vanishes (phi l1 l2 l3 t1 t2 t3 : ℝ) (el1 : l1 = cos phi / √2 + sin phi / √6)
    (el2 : l2 = (-cos phi) / √2 + sin phi / √6) (el3 : l3 = (-2) * sin phi / √6)
    (et1 : t1 = deriv (fun phi ↦ cos phi / √2 + sin phi / √6) phi)
    (et2 : t2 = deriv (fun phi ↦ (-cos phi) / √2 + sin phi / √6) phi)
    (et3 : t3 = deriv (fun phi ↦ (-2) * sin phi / √6) phi) :
    1 + l1 ^ 3 * t1 + l2 ^ 3 * t2 + l3 ^ 3 * t3 = 1 := by
  subst et3 et2 et1 el3 el2 el1
  have hder1 : HasDerivAt (fun phi ↦ cos phi / √2 + sin phi / √6) _ phi :=
    ((hasDerivAt_id' _).cos.div_const (√2)).fun_add ((hasDerivAt_id' _).sin.div_const (√6))
  have hder2 : HasDerivAt (fun phi ↦ (-cos phi) / √2 + sin phi / √6) _ phi :=
    ((hasDerivAt_id' _).cos.fun_neg.div_const (√2)).fun_add ((hasDerivAt_id' _).sin.div_const (√6))
  have hder3 : HasDerivAt (fun phi ↦ (-2) * sin phi / √6) _ phi :=
    ((hasDerivAt_id' _).sin.const_mul (-2)).div_const (√6)
  rw [hder1.deriv, hder2.deriv, hder3.deriv]
  grind

/-- For every angle phi of the current in the (111) plane, 1 + Σ lᵢtᵢ³ = 1; that is, the direction sum Σ lᵢtᵢ³ vanishes. -/
theorem direction_sum_l_t_cubed_vanishes (phi l1 l2 l3 t1 t2 t3 : ℝ) (el1 : l1 = cos phi / √2 + sin phi / √6)
    (el2 : l2 = (-cos phi) / √2 + sin phi / √6) (el3 : l3 = (-2) * sin phi / √6)
    (et1 : t1 = deriv (fun phi ↦ cos phi / √2 + sin phi / √6) phi)
    (et2 : t2 = deriv (fun phi ↦ (-cos phi) / √2 + sin phi / √6) phi)
    (et3 : t3 = deriv (fun phi ↦ (-2) * sin phi / √6) phi) :
    1 + l1 * t1 ^ 3 + l2 * t2 ^ 3 + l3 * t3 ^ 3 = 1 := by
  subst et3 et2 et1 el3 el2 el1
  have hder1 : HasDerivAt (fun phi ↦ cos phi / √2 + sin phi / √6) _ phi :=
    ((hasDerivAt_id' _).cos.div_const (√2)).fun_add ((hasDerivAt_id' _).sin.div_const (√6))
  have hder2 : HasDerivAt (fun phi ↦ (-cos phi) / √2 + sin phi / √6) _ phi :=
    ((hasDerivAt_id' _).cos.fun_neg.div_const (√2)).fun_add ((hasDerivAt_id' _).sin.div_const (√6))
  have hder3 : HasDerivAt (fun phi ↦ (-2) * sin phi / √6) _ phi :=
    ((hasDerivAt_id' _).sin.const_mul (-2)).div_const (√6)
  rw [hder1.deriv, hder2.deriv, hder3.deriv]
  grind

/-- On a (111) wafer, the normal piezoresistance coefficient minus the in-plane transverse one equals one sixth of the anisotropy pA. -/
theorem normal_minus_transverse_eq_sixth_of_anisotropy (p11 p12 p44 pA pNs pTs : ℝ) (epA : pA = p11 - p12 - p44)
    (epNs : pNs = (p11 + 2 * p12 - p44) / 3) (epTs : pTs = (p11 + 5 * p12 - p44) / 6) :
    pNs - pTs = pA / 6 := by
  subst epTs epNs epA
  ring

/-- On a (111) wafer, the longitudinal and in-plane transverse piezoresistance coefficients add up to (2·p11 + 4·p12 + p44)/3. -/
theorem longitudinal_plus_transverse_coefficient (p11 p12 p44 pLs pTs : ℝ) (epLs : pLs = (p11 + p12 + p44) / 2)
    (epTs : pTs = (p11 + 5 * p12 - p44) / 6) :
    pLs + pTs = (2 * p11 + 4 * p12 + p44) / 3 := by
  subst epTs epLs
  ring

/-- On a (111) wafer, the longitudinal piezoresistance coefficient minus the in-plane transverse one equals (p11 − p12 + 2·p44)/3. -/
theorem longitudinal_minus_transverse_coefficient (p11 p12 p44 pLs pTs : ℝ) (epLs : pLs = (p11 + p12 + p44) / 2)
    (epTs : pTs = (p11 + 5 * p12 - p44) / 6) :
    pLs - pTs = (p11 - p12 + 2 * p44) / 3 := by
  subst epTs epLs
  ring

end PiezoresistanceInThePlaneOfA
